import Mathlib

/-!
# Real and imaginary level shifts in second-order perturbation theory: correction and remaining error

A reference electronic configuration couples to others, and a level shift keeps small perturbation denominators away from zero. Consider one other configuration: d is its zeroth-order energy minus the reference's, u its real coupling to the reference, and x its real first-order amplitude. The real shift s replaces d by d+s; the imaginary shift of size g averages over the shifts ±ig. Here d, u, s and g are positive.

The unshifted Hylleraas functional is J(x) = d·x² + 2u·x, the residual of the unshifted first-order equation is d·x+u, and the unshifted second-order energy is −u²/d. The real-shifted amplitude is −u/(d+s), the imaginary-shifted amplitude is −u·d/(d²+g²), and each shifted energy is u times its amplitude. The variable t shifts d to d+t/d and is evaluated at g².
-/

open Real

namespace RealAndImaginaryLevelShiftsIn

/-- The Hylleraas functional at any amplitude x equals u·x plus the amplitude times its residual d·x + u. -/
theorem hylleraas_eq_coupling_term_add_residual_term (d u x : ℝ) (hd : 0 < d) (hu : 0 < u) :
    d * x ^ 2 + 2 * u * x = u * x + x * (d * x + u) := by
  ring

/-- The Hylleraas functional at any amplitude equals the unshifted second-order energy plus the squared residual divided by the gap. -/
theorem hylleraas_eq_second_order_energy_add_residual_sq_div_gap (d u x : ℝ) (hd : 0 < d) (hu : 0 < u) :
    d * x ^ 2 + 2 * u * x = (-u ^ 2) / d + (d * x + u) ^ 2 / d := by
  field_simp
  ring

/-- The derivative of J(x) + s·x² with respect to x vanishes at the real-shifted amplitude −u/(d + s). -/
theorem penalized_hylleraas_stationary_at_real_shift_amplitude (d s u : ℝ) (hd : 0 < d) (hs : 0 < s) (hu : 0 < u) :
    deriv (fun x ↦ d * x ^ 2 + 2 * u * x + s * x ^ 2) ((-u) / (d + s)) + u = u := by
  have hder : HasDerivAt (fun x ↦ d * x ^ 2 + 2 * u * x + s * x ^ 2) _ ((-u) / (d + s)) :=
    ((((hasDerivAt_id' _).fun_pow 2).const_mul d).fun_add ((hasDerivAt_id' _).const_mul (2 * u))).fun_add (((hasDerivAt_id' _).fun_pow 2).const_mul s)
  rw [hder.deriv]
  grind

/-- At the real-shifted amplitude, the Hylleraas functional equals the shifted energy −u²/(d + s) minus s times the squared amplitude. -/
theorem hylleraas_at_real_shift_amplitude (d s u : ℝ) (hd : 0 < d) (hs : 0 < s) (hu : 0 < u) :
    d * ((-u) / (d + s)) ^ 2 + 2 * u * ((-u) / (d + s)) = (-u ^ 2) / (d + s) - s * u ^ 2 / (d + s) ^ 2 := by
  field_simp
  ring

/-- At the real-shifted amplitude, the Hylleraas functional exceeds the unshifted second-order energy by u²s²/[d(d + s)²]. -/
theorem real_shift_remaining_error (d s u : ℝ) (hd : 0 < d) (hs : 0 < s) (hu : 0 < u) :
    d * ((-u) / (d + s)) ^ 2 + 2 * u * ((-u) / (d + s)) + u ^ 2 / d = u ^ 2 * s ^ 2 / (d * (d + s) ^ 2) := by
  field_simp
  ring

/-- The imaginary-shifted amplitude leaves the residual g²u/(d² + g²) in the unshifted first-order equation. -/
theorem residual_of_imaginary_shift_amplitude (d g u : ℝ) (hd : 0 < d) (hg : 0 < g) (hu : 0 < u) :
    d * ((-u) * d / (d ^ 2 + g ^ 2)) + u = g ^ 2 * u / (d ^ 2 + g ^ 2) := by
  field_simp
  ring

/-- At the imaginary-shifted amplitude, the Hylleraas functional equals the shifted energy −u²d/(d² + g²) minus g²u²d/(d² + g²)². -/
theorem hylleraas_at_imaginary_shift_amplitude (d g u : ℝ) (hd : 0 < d) (hg : 0 < g) (hu : 0 < u) :
    d * ((-u) * d / (d ^ 2 + g ^ 2)) ^ 2 + 2 * u * ((-u) * d / (d ^ 2 + g ^ 2)) = (-u ^ 2) * d / (d ^ 2 + g ^ 2) - g ^ 2 * u ^ 2 * d / (d ^ 2 + g ^ 2) ^ 2 := by
  field_simp
  ring

/-- At the imaginary-shifted amplitude, the Hylleraas functional exceeds the unshifted second-order energy by u²g⁴/[d(d² + g²)²]. -/
theorem imaginary_shift_remaining_error (d g u : ℝ) (hd : 0 < d) (hg : 0 < g) (hu : 0 < u) :
    d * ((-u) * d / (d ^ 2 + g ^ 2)) ^ 2 + 2 * u * ((-u) * d / (d ^ 2 + g ^ 2)) + u ^ 2 / d = u ^ 2 * g ^ 4 / (d * (d ^ 2 + g ^ 2) ^ 2) := by
  field_simp
  ring

/-- The derivative of the real-shifted energy −u²/(d + s) with respect to s is u²/(d + s)², the square of the real-shifted amplitude. -/
theorem real_shift_energy_deriv_eq_amplitude_sq (d s u : ℝ) (hd : 0 < d) (hs : 0 < s) (hu : 0 < u) :
    deriv (fun s ↦ (-u ^ 2) / (d + s)) s = u ^ 2 / (d + s) ^ 2 := by
  have hder : HasDerivAt (fun s ↦ (-u ^ 2) / (d + s)) _ s :=
    (hasDerivAt_const _ (-u ^ 2)).fun_div ((hasDerivAt_id' _).const_add d) (by positivity)
  rw [hder.deriv]
  ring

/-- For the shifted energy f(t) = −u²/(d + t/d), the tangent at t = g² followed back to zero shift has the value f(g²) − g²f′(g²) = −u²d(d² + 2g²)/(d² + g²)². -/
theorem imaginary_shift_tangent_extrapolation_to_zero_shift (d g u : ℝ) (hd : 0 < d) (hg : 0 < g) (hu : 0 < u) :
    (-u ^ 2) / (d + g ^ 2 / d) - g ^ 2 * deriv (fun t ↦ (-u ^ 2) / (d + t / d)) (g ^ 2) = (-u ^ 2) * d * (d ^ 2 + 2 * g ^ 2) / (d ^ 2 + g ^ 2) ^ 2 := by
  have hder : HasDerivAt (fun t ↦ (-u ^ 2) / (d + t / d)) _ (g ^ 2) :=
    (hasDerivAt_const _ (-u ^ 2)).fun_div (((hasDerivAt_id' _).div_const d).const_add d) (by positivity)
  rw [hder.deriv]
  field_simp
  ring

/-- The product of −u², the residue of the shifted energy −u²/(d + w) at w = −d, and the factor g⁴/[w(w² + g²)²] at that point simplifies to the remaining error of the imaginary shift, u²g⁴/[d(d² + g²)²]. -/
theorem gap_pole_residue_expression_eq_imaginary_shift_error (d g u : ℝ) (hd : 0 < d) (hg : 0 < g) (hu : 0 < u)
    (hne : (-d) * ((-d) ^ 2 + g ^ 2) ^ 2 ≠ 0) :
    (-u ^ 2) * g ^ 4 / ((-d) * ((-d) ^ 2 + g ^ 2) ^ 2) = u ^ 2 * g ^ 4 / (d * (d ^ 2 + g ^ 2) ^ 2) := by
  field_simp

/-- At any amplitude x, the Hylleraas functional equals u·x − s·x² plus x times (d + s)·x + u, the amount by which x fails to solve the real-shifted first-order equation. -/
theorem hylleraas_with_incompletely_solved_shifted_equation (d s u x : ℝ) (hd : 0 < d) (hs : 0 < s) (hu : 0 < u) :
    d * x ^ 2 + 2 * u * x = u * x - s * x ^ 2 + x * ((d + s) * x + u) := by
  ring

end RealAndImaginaryLevelShiftsIn
